import Mathlib

/-!
# Excitation energies and g factors of the ground Kramers doublet of a t2g⁵ ion in an axial field

A t2g⁵ ion such as Ir⁴⁺, with its electrons confined to t2g, is treated as one hole with spin s, effective orbital angular momentum l = 1 and Hamiltonian λl·s + Δl_z² + μ_B B·(2s−kk·l) in a magnetic field B. Here λ > 0 is the spin–orbit constant, Δ the axial field parameter, dt the ratio Δ/λ, and kk the isotropic orbital reduction factor.

The following results are taken as given. One ground state is sinθ|0,↑⟩ − cosθ|+1,↓⟩, with t = tanθ > 0, cos2θ = (1−2dt)/√((1−2dt)²+8) and sin2θ = 2√2/√((1−2dt)²+8). The zero-field doublets lie at E₀ = −λ/(√2·t) (ground), E₁ = Δ+λ/2 and E₂ = λt/√2. The ground doublet has the signed axial g factor g_z = −kk−(2+kk)cos2θ and the perpendicular g factor g⊥ = 1−cos2θ+√2·kk·sin2θ. The symbols gzt and gpt denote g_z and g⊥ expressed through t.
-/

open Real

namespace ExcitationEnergiesAndGFactorsOf

/-- With Δ/λ = 1/2 + (t − 1/t)/√2, the excitation energy E₁ − E₀ from the ground doublet to the j_z = ±3/2 doublet is 1 + t/√2 in units of λ. -/
theorem excitation_energy_to_jz_three_halves_doublet (t dt : ℝ) (ht : 0 < t) (edt : dt = 1 / 2 + (t - 1 / t) / √2) :
    dt + 1 / 2 + 1 / (√2 * t) = 1 + t / √2 := by
  subst edt
  ring

/-- The excitation energy (E₁ − E₀)/λ = 1 + t/√2 minus the excitation energy (E₂ − E₀)/λ = (t + 1/t)/√2 equals 1 − 1/(√2·t). -/
theorem splitting_of_excited_doublets (t : ℝ) (ht : 0 < t) :
    1 + t / √2 - (t + 1 / t) / √2 = 1 - 1 / (√2 * t) := by
  ring

/-- In the cubic limit Δ = 0, the signed axial g factor g_z equals −(2 + 4·kk)/3. -/
theorem signed_axial_g_factor_in_cubic_limit (kk : ℝ) (hkk : 0 < kk) (hne : √((1 - 2 * 0) ^ 2 + 8) ≠ 0) :
    (-kk) - (2 + kk) * ((1 - 2 * 0) / √((1 - 2 * 0) ^ 2 + 8)) = (-(2 + 4 * kk)) / 3 := by
  ring

/-- In the cubic limit Δ = 0, the perpendicular g factor g⊥ equals (2 + 4·kk)/3. -/
theorem perpendicular_g_factor_in_cubic_limit (kk : ℝ) (hkk : 0 < kk) (hne : √((1 - 2 * 0) ^ 2 + 8) ≠ 0) :
    1 - (1 - 2 * 0) / √((1 - 2 * 0) ^ 2 + 8) + √2 * kk * (2 * √2 / √((1 - 2 * 0) ^ 2 + 8)) = (2 + 4 * kk) / 3 := by
  field_simp
  rw [Real.sq_sqrt (by positivity)]
  ring

/-- The expression for the signed axial g factor gzt in terms of t and kk, solved for the orbital reduction factor, gives kk = t² − 1 − gzt·(1 + t²)/2. -/
theorem orbital_reduction_factor_from_axial_g_factor (kk t gzt : ℝ) (hkk : 0 < kk) (ht : 0 < t)
    (egzt : gzt = 2 * (t ^ 2 - 1 - kk) / (1 + t ^ 2)) :
    t ^ 2 - 1 - gzt * (1 + t ^ 2) / 2 = kk := by
  subst egzt
  field_simp
  ring

/-- Eliminating the orbital reduction factor from the expressions for the two g factors shows that t = tanθ satisfies the cubic equation √2(2 − gzt)t³ + (2 − gpt)t² − √2(2 + gzt)t = gpt. -/
theorem cubic_equation_for_mixing_tangent_from_g_factors (kk t gpt gzt : ℝ) (hkk : 0 < kk) (ht : 0 < t)
    (egpt : gpt = (2 * t ^ 2 + 2 * √2 * kk * t) / (1 + t ^ 2))
    (egzt : gzt = 2 * (t ^ 2 - 1 - kk) / (1 + t ^ 2)) :
    √2 * (2 - gzt) * t ^ 3 + (2 - gpt) * t ^ 2 - √2 * (2 + gzt) * t = gpt := by
  subst egzt egpt
  field_simp
  ring

end ExcitationEnergiesAndGFactorsOf
